import Mathlib

/-!
# Bitline noise in DRAM charge sharing: algebraic steps

A DRAM cell (capacitance cs) is joined at time 0 to a bitline (capacitance cb) through a resistance r; t is the elapsed time. Both capacitors are linear, and no other current flows. The resistor has Johnson noise at temperature T, and the bitline's initial voltage variance is k_BT/cb. The initial deviations from the mean voltages, vs0 (cell) and vb0 (bitline), are independent of each other and of this noise.

Notation: total capacitance ct = cs+cb, series capacitance cr = cs·cb/ct, fraction aS = cs/ct, time constant ts = r·cr, decay factor xS = exp(−t/ts), weight wS = aS·(1−xS). Without the resistor's noise term, the deviations at time t are vbS = wS·vs0+(1−wS)·vb0 (bitline) and vsS = vbS+xS·(vs0−vb0) (cell). The theorems take cs, cb, r, t, vs0 and vb0 positive.
-/

open Real

namespace BitlineNoiseInDramChargeSharing

/-- Without the resistor's noise term, the total charge deviation cs·vsS + cb·vbS at time t equals its initial value cs·vs0 + cb·vb0. -/
theorem noise_free_charge_deviation_conserved (cs cb r t vs0 vb0 ct aS cr ts xS wS vbS vsS : ℝ) (hcs : 0 < cs) (hcb : 0 < cb)
    (hr : 0 < r) (ht : 0 < t) (hvs0 : 0 < vs0) (hvb0 : 0 < vb0) (ect : ct = cs + cb)
    (eaS : aS = cs / ct) (ecr : cr = cs * cb / ct) (ets : ts = r * cr)
    (exS : xS = exp ((-t) / ts)) (ewS : wS = aS * (1 - xS))
    (evbS : vbS = wS * vs0 + (1 - wS) * vb0) (evsS : vsS = vbS + xS * (vs0 - vb0)) :
    cs * vsS + cb * vbS = cs * vs0 + cb * vb0 := by
  subst evsS evbS ewS exS ets ecr eaS ect
  field_simp
  ring

/-- Without the resistor's noise term, the bitline deviation equals the initial total charge deviation divided by ct, minus aS times the decayed voltage difference xS·(vs0 − vb0). -/
theorem noise_free_bitline_deviation_from_charge_and_difference (cs cb r t vs0 vb0 ct aS cr ts xS wS vbS : ℝ) (hcs : 0 < cs) (hcb : 0 < cb) (hr : 0 < r)
    (ht : 0 < t) (hvs0 : 0 < vs0) (hvb0 : 0 < vb0) (ect : ct = cs + cb) (eaS : aS = cs / ct)
    (ecr : cr = cs * cb / ct) (ets : ts = r * cr) (exS : xS = exp ((-t) / ts))
    (ewS : wS = aS * (1 - xS)) (evbS : vbS = wS * vs0 + (1 - wS) * vb0) :
    vbS = (cs * vs0 + cb * vb0) / ct - aS * xS * (vs0 - vb0) := by
  subst evbS ewS exS ets ecr eaS ect
  field_simp
  ring

/-- The factor aS·(1 − xS²), which is the resistor's contribution to the bitline variance in units of k_BT/cb, equals 2·wS − wS²/aS. -/
theorem resistor_noise_factor_in_terms_of_weight (cs cb r t ct aS cr ts xS wS : ℝ) (hcs : 0 < cs) (hcb : 0 < cb) (hr : 0 < r) (ht : 0 < t)
    (ect : ct = cs + cb) (eaS : aS = cs / ct) (ecr : cr = cs * cb / ct) (ets : ts = r * cr)
    (exS : xS = exp ((-t) / ts)) (ewS : wS = aS * (1 - xS)) :
    aS * (1 - xS ^ 2) = 2 * wS - wS ^ 2 / aS := by
  subst ewS exS ets ecr eaS ect
  field_simp
  ring

/-- The factors (1 − wS)² from the initial bitline noise and 2·wS − wS²/aS from the resistor's noise add up to 1 − wS²·cb/cs. -/
theorem sum_of_bitline_and_resistor_noise_factors (cs cb r t ct aS cr ts xS wS : ℝ) (hcs : 0 < cs) (hcb : 0 < cb) (hr : 0 < r) (ht : 0 < t)
    (ect : ct = cs + cb) (eaS : aS = cs / ct) (ecr : cr = cs * cb / ct) (ets : ts = r * cr)
    (exS : xS = exp ((-t) / ts)) (ewS : wS = aS * (1 - xS)) :
    (1 - wS) ^ 2 + 2 * wS - wS ^ 2 / aS = 1 - wS ^ 2 * cb / cs := by
  subst ewS exS ets ecr eaS ect
  field_simp
  ring

/-- The product aS·(1 − aS) of the cell's and the bitline's fractions of the total capacitance equals 1/4 minus (cs − cb)²/(4·ct²). -/
theorem capacitance_factor_eq_quarter_minus_squared_mismatch (cs cb ct aS : ℝ) (hcs : 0 < cs) (hcb : 0 < cb) (ect : ct = cs + cb) (eaS : aS = cs / ct) :
    aS * (1 - aS) = 1 / 4 - (cs - cb) ^ 2 / (4 * ct ^ 2) := by
  subst eaS ect
  field_simp
  ring

end BitlineNoiseInDramChargeSharing
